import Mathlib

/-!
# Dopant transient in continuously fed Czochralski growth

A silicon crystal is pulled from a doped, continuously fed melt. The premises are complete mixing, constant segregation coefficient and feed composition, no other sources or sinks, no remelting or solid diffusion and, except in the first theorem, constant melt mass. Concentrations are mass fractions.

u is the crystallised mass, Ms the melt mass, ks the segregation coefficient (solid over melt concentration), and rr the mass fed per mass crystallised. cf is the feed concentration, c0 the initial melt concentration, and cl any melt concentration.

The theorems take as given the melt profile CL = cf/ks + (c0 − cf/ks)·ww and the crystal profile CS = cf + (ks·c0 − cf)·ww, where ww = exp(−ks·u/Ms). ct is the target crystal concentration; aa and bb are the relative errors of c0 and cf from the matched values ct/ks and ct.
-/

open Real

namespace DopantTransientInContinuouslyFedCzochralski

/-- Per unit mass crystallised, the dopant fed minus the dopant taken up by the solid, less the term (rr − 1)·cl for the changing melt mass, equals a mixing term rr·(cf − cl) plus a segregation term (1 − ks)·cl. -/
theorem dopant_balance_splits_into_mixing_and_segregation (ks cf rr cl : ℝ) (hks : 0 < ks) (hcf : 0 < cf) (hrr : 0 < rr) (hcl : 0 < cl) :
    rr * cf - ks * cl - (rr - 1) * cl = rr * (cf - cl) + (1 - ks) * cl := by
  ring

/-- For u > 0 the melt profile satisfies the dopant balance at constant melt mass, Ms·dCL/du = cf − ks·CL. -/
theorem melt_profile_satisfies_dopant_balance (u Ms ks cf c0 CL : ℝ) (hu : 0 < u) (hMs : 0 < Ms) (hks : 0 < ks) (hcf : 0 < cf)
    (hc0 : 0 < c0) (eCL : CL = cf / ks + (c0 - cf / ks) * exp ((-ks) * u / Ms)) :
    Ms * deriv (fun u ↦ cf / ks + (c0 - cf / ks) * exp ((-ks) * u / Ms)) u = cf - ks * CL := by
  subst eCL
  have hder : HasDerivAt (fun u ↦ cf / ks + (c0 - cf / ks) * exp ((-ks) * u / Ms)) _ u :=
    ((((hasDerivAt_id' _).const_mul (-ks)).div_const Ms).exp.const_mul (c0 - cf / ks)).const_add (cf / ks)
  rw [hder.deriv]
  field_simp
  ring

/-- At zero crystallised mass the melt profile equals the initial melt concentration c0. -/
theorem melt_profile_starts_at_initial_concentration (Ms ks cf c0 : ℝ) (hMs : 0 < Ms) (hks : 0 < ks) (hcf : 0 < cf) (hc0 : 0 < c0) :
    cf / ks + (c0 - cf / ks) * exp ((-ks) * 0 / Ms) = c0 := by
  norm_num

/-- For u > 0 the melt profile multiplied by the integrating factor exp(ks·u/Ms) has the derivative (cf/Ms)·exp(ks·u/Ms) with respect to u. -/
theorem deriv_melt_profile_times_integrating_factor (u Ms ks cf c0 : ℝ) (hu : 0 < u) (hMs : 0 < Ms) (hks : 0 < ks) (hcf : 0 < cf)
    (hc0 : 0 < c0) :
    deriv (fun u ↦ (cf / ks + (c0 - cf / ks) * exp ((-ks) * u / Ms)) * exp (ks * u / Ms)) u = cf / Ms * exp (ks * u / Ms) := by
  have hder : HasDerivAt (fun u ↦ (cf / ks + (c0 - cf / ks) * exp ((-ks) * u / Ms)) * exp (ks * u / Ms)) _ u :=
    (((((hasDerivAt_id' _).const_mul (-ks)).div_const Ms).exp.const_mul (c0 - cf / ks)).const_add (cf / ks)).fun_mul (((hasDerivAt_id' _).const_mul ks).div_const Ms).exp
  rw [hder.deriv]
  field_simp
  ring

/-- The crystal concentration is the weighted mean of the concentration ks·c0 of the first solid and the feed concentration cf, with weights ww and 1 − ww. -/
theorem crystal_concentration_is_weighted_mean (u Ms ks cf c0 CS ww : ℝ) (hu : 0 < u) (hMs : 0 < Ms) (hks : 0 < ks) (hcf : 0 < cf)
    (hc0 : 0 < c0) (eCS : CS = cf + (ks * c0 - cf) * exp ((-ks) * u / Ms))
    (eww : ww = exp ((-ks) * u / Ms)) :
    CS = ww * ks * c0 + (1 - ww) * cf := by
  subst eww eCS
  ring

/-- The change Ms·(CL − c0) of the dopant mass in the melt since the start of growth equals −Ms·(c0 − cf/ks)·(1 − ww). -/
theorem change_of_dopant_mass_in_melt (u Ms ks cf c0 CL ww : ℝ) (hu : 0 < u) (hMs : 0 < Ms) (hks : 0 < ks) (hcf : 0 < cf)
    (hc0 : 0 < c0) (eCL : CL = cf / ks + (c0 - cf / ks) * exp ((-ks) * u / Ms))
    (eww : ww = exp ((-ks) * u / Ms)) :
    Ms * (CL - c0) = (-Ms) * (c0 - cf / ks) * (1 - ww) := by
  subst eww eCL
  ring

/-- For u > 0 the derivative of the crystal profile with respect to the crystallised mass u is (ks/Ms)·(cf − ks·c0)·exp(−ks·u/Ms). -/
theorem slope_of_crystal_profile (u Ms ks cf c0 : ℝ) (hu : 0 < u) (hMs : 0 < Ms) (hks : 0 < ks) (hcf : 0 < cf)
    (hc0 : 0 < c0) :
    deriv (fun u ↦ cf + (ks * c0 - cf) * exp ((-ks) * u / Ms)) u = ks / Ms * (cf - ks * c0) * exp ((-ks) * u / Ms) := by
  have hder : HasDerivAt (fun u ↦ cf + (ks * c0 - cf) * exp ((-ks) * u / Ms)) _ u :=
    ((((hasDerivAt_id' _).const_mul (-ks)).div_const Ms).exp.const_mul (ks * c0 - cf)).const_add cf
  rw [hder.deriv]
  ring

/-- The crystal concentration minus that of the first solid, ks·c0, is the fraction 1 − ww of the difference cf − ks·c0. -/
theorem crystal_concentration_change_from_first_solid (u Ms ks cf c0 CS ww : ℝ) (hu : 0 < u) (hMs : 0 < Ms) (hks : 0 < ks) (hcf : 0 < cf)
    (hc0 : 0 < c0) (eCS : CS = cf + (ks * c0 - cf) * exp ((-ks) * u / Ms))
    (eww : ww = exp ((-ks) * u / Ms)) :
    CS - ks * c0 = (cf - ks * c0) * (1 - ww) := by
  subst eww eCS
  ring

/-- With initial melt concentration (1 + aa)·ct/ks and feed concentration (1 + bb)·ct, the relative deviation of the crystal concentration from the target ct is aa·ww + bb·(1 − ww). -/
theorem relative_error_from_charge_and_feed_errors (u Ms ks ct aa bb ww : ℝ) (hu : 0 < u) (hMs : 0 < Ms) (hks : 0 < ks) (hct : 0 < ct)
    (eww : ww = exp ((-ks) * u / Ms)) :
    ((1 + bb) * ct + (ks * ((1 + aa) * ct / ks) - (1 + bb) * ct) * exp ((-ks) * u / Ms)) / ct - 1 = aa * ww + bb * (1 - ww) := by
  subst eww
  field_simp
  ring

end DopantTransientInContinuouslyFedCzochralski
